import Mathlib

/-!
# Depletion width of a MOS capacitor under a linear gate ramp

An ideal p-type MOS capacitor is ramped into deep depletion at gate-voltage rate rs (depletion approximation; charges and capacitances per area).

Symbols: qs elementary charge, Ns acceptor density, ns intrinsic density, ts generation lifetime, es absolute silicon permittivity, C_ox oxide capacitance, ds = es/C_ox a length (not the oxide thickness), ws depletion width, wf its threshold value, xs = ws − wf, Qs magnitude of the inversion charge, Ks = qs·Ns/es.

Premises: the gate voltage is Ks·ws²/2 + (Qs + qs·Ns·ws)/C_ox. Qs starts from zero at threshold, grows as dQs/dt = qs·ns·(ws − wf)/ts, and does not follow a high-frequency probe.

Further, t0s = Ns·ts/ns is a time scale, Ds = C_ox·rs·ts/(qs·ns) the steady excess width, wi = wf + Ds the plateau width, and fs = (ws − wf)/Ds the progress towards it.
-/

open Real

namespace DepletionWidthOfAMosCapacitor

/-- At fixed inversion charge, the derivative of the gate voltage with respect to the depletion width is (qs·Ns/es)·(ws + ds). -/
theorem gate_voltage_deriv_width_at_fixed_inversion_charge (qs Ns es ds ws Qs : ℝ) (hqs : 0 < qs) (hNs : 0 < Ns) (hes : 0 < es) (hds : 0 < ds)
    (hws : 0 < ws) (hQs : 0 < Qs) :
    deriv (fun ws ↦ qs * Ns * ws ^ 2 / (2 * es) + (Qs + qs * Ns * ws) / (es / ds)) ws = qs * Ns / es * (ws + ds) := by
  have hder : HasDerivAt (fun ws ↦ qs * Ns * ws ^ 2 / (2 * es) + (Qs + qs * Ns * ws) / (es / ds)) _ ws :=
    ((((hasDerivAt_id' _).fun_pow 2).const_mul (qs * Ns)).div_const (2 * es)).fun_add ((((hasDerivAt_id' _).const_mul (qs * Ns)).const_add Qs).div_const (es / ds))
  rw [hder.deriv]
  field_simp
  ring

/-- At fixed inversion charge, the ratio of the width derivatives of gate voltage and gate charge, which is the inverse high-frequency capacitance, equals 1/C_ox + ws/es. -/
theorem inverse_high_frequency_capacitance_is_series_sum (qs Ns es ds ws Qs : ℝ) (hqs : 0 < qs) (hNs : 0 < Ns) (hes : 0 < es) (hds : 0 < ds)
    (hws : 0 < ws) (hQs : 0 < Qs) (hne : deriv (fun ws ↦ Qs + qs * Ns * ws) ws ≠ 0) :
    deriv (fun ws ↦ qs * Ns * ws ^ 2 / (2 * es) + (Qs + qs * Ns * ws) / (es / ds)) ws / deriv (fun ws ↦ Qs + qs * Ns * ws) ws = 1 / (es / ds) + ws / es := by
  have hder1 : HasDerivAt (fun ws ↦ qs * Ns * ws ^ 2 / (2 * es) + (Qs + qs * Ns * ws) / (es / ds)) _ ws :=
    ((((hasDerivAt_id' _).fun_pow 2).const_mul (qs * Ns)).div_const (2 * es)).fun_add ((((hasDerivAt_id' _).const_mul (qs * Ns)).const_add Qs).div_const (es / ds))
  have hder2 : HasDerivAt (fun ws ↦ Qs + qs * Ns * ws) _ ws :=
    ((hasDerivAt_id' _).const_mul (qs * Ns)).const_add Qs
  rw [hder1.deriv, hder2.deriv]
  field_simp
  ring

/-- The expression for the growth rate of the width, the ramp rate minus the generation term divided by Ks·(ws + ds), equals (ds/t0s)·(wi − ws)/(ws + ds). Here Ks, t0s and wi are written out in the device parameters. -/
theorem width_rate_in_relaxation_form (qs Ns ns es ds ws wf rs ts : ℝ) (hqs : 0 < qs) (hNs : 0 < Ns) (hns : 0 < ns)
    (hes : 0 < es) (hds : 0 < ds) (hws : 0 < ws) (hwf : 0 < wf) (hrs : 0 < rs) (hts : 0 < ts) :
    (rs - qs * ns * (ws - wf) / (es / ds * ts)) / (qs * Ns / es * (ws + ds)) = ds / (Ns * ts / ns) * (wf + es / ds * rs * ts / (qs * ns) - ws) / (ws + ds) := by
  field_simp
  ring

/-- At the plateau width wi, the derivative of the growth rate (ds/t0s)·(wi − ws)/(ws + ds) with respect to ws is −1/τ, where τ = t0s·(1 + wi/ds) is the relaxation time. -/
theorem width_rate_slope_at_plateau (ds t0s wi : ℝ) (hds : 0 < ds) (ht0s : 0 < t0s) (hwi : 0 < wi) :
    deriv (fun ws ↦ ds / t0s * (wi - ws) / (ws + ds)) wi = (-1) / (t0s * (1 + wi / ds)) := by
  have hder : HasDerivAt (fun ws ↦ ds / t0s * (wi - ws) / (ws + ds)) _ wi :=
    (((hasDerivAt_id' _).const_sub wi).const_mul (ds / t0s)).fun_div ((hasDerivAt_id' _).add_const ds) (by positivity)
  rw [hder.deriv]
  field_simp
  ring

/-- For fs ≠ 1, the integrand (ds + wf + fs·Ds)/(1 − fs) of the elapsed time splits into (ds + wf + Ds)/(1 − fs) minus the constant Ds. -/
theorem elapsed_time_integrand_decomposition (ds wf Ds fs : ℝ) (hds : 0 < ds) (hwf : 0 < wf) (hDs : 0 < Ds) (hfs : 0 < fs)
    (hne : 1 - fs ≠ 0) :
    (ds + wf + fs * Ds) / (1 - fs) = (ds + wf + Ds) / (1 - fs) - Ds := by
  field_simp
  ring

/-- With L = −ln(1 − fs), the elapsed-time expression (t0s/ds)·((ds + wf + Ds)·L − fs·Ds) has the derivative (t0s/ds)·(ds + wf + fs·Ds)/(1 − fs) with respect to fs, for 0 < fs < 1. -/
theorem elapsed_time_formula_deriv_progress (ds wf Ds t0s fs : ℝ) (hds : 0 < ds) (hwf : 0 < wf) (hDs : 0 < Ds) (ht0s : 0 < t0s)
    (hfs : 0 < fs) (hne : 1 - fs ≠ 0) :
    deriv (fun fs ↦ t0s / ds * ((ds + wf + Ds) * (-log (1 - fs)) - fs * Ds)) fs = t0s / ds * (ds + wf + fs * Ds) / (1 - fs) := by
  have hder : HasDerivAt (fun fs ↦ t0s / ds * ((ds + wf + Ds) * (-log (1 - fs)) - fs * Ds)) _ fs :=
    (((((hasDerivAt_id' _).const_sub 1).log hne).fun_neg.const_mul (ds + wf + Ds)).fun_sub ((hasDerivAt_id' _).mul_const Ds)).const_mul (t0s / ds)
  rw [hder.deriv]
  field_simp
  ring

/-- The voltage swept during the time t0s satisfies rs·t0s = Ks·ds·Ds, with t0s, Ks and Ds written out in the device parameters. -/
theorem ramp_rate_times_time_scale (qs Ns ns es ds rs ts : ℝ) (hqs : 0 < qs) (hNs : 0 < Ns) (hns : 0 < ns) (hes : 0 < es)
    (hds : 0 < ds) (hrs : 0 < rs) (hts : 0 < ts) :
    rs * (Ns * ts / ns) = qs * Ns / es * ds * (es / ds * rs * ts / (qs * ns)) := by
  field_simp

/-- With L = −ln(1 − fs), the expression Ks·Ds·((ds + wf + Ds)·L − fs·Ds) for the gate voltage above threshold equals Ks·Ds·((ds + wf)·L + Ds·(L − fs)). -/
theorem voltage_above_threshold_regrouped (ds wf Ds Ks fs : ℝ) (hds : 0 < ds) (hwf : 0 < wf) (hDs : 0 < Ds) (hKs : 0 < Ks)
    (hfs : 0 < fs) :
    Ks * Ds * ((ds + wf + Ds) * (-log (1 - fs)) - fs * Ds) = Ks * Ds * ((ds + wf) * (-log (1 - fs)) + Ds * ((-log (1 - fs)) - fs)) := by
  ring

/-- When the width grows from wf to wf + xs with no inversion charge, the increases in band bending and oxide voltage add up to Ks·((ds + wf)·xs + xs²/2). -/
theorem voltage_above_threshold_without_generation (ds wf xs Ks : ℝ) (hds : 0 < ds) (hwf : 0 < wf) (hxs : 0 < xs) (hKs : 0 < Ks) :
    Ks * ((wf + xs) ^ 2 - wf ^ 2) / 2 + Ks * ds * xs = Ks * ((ds + wf) * xs + xs ^ 2 / 2) := by
  ring

end DepletionWidthOfAMosCapacitor
